import Mathlib

/-!
# Sensitivity of the inelastic energy loss in an equal-mass collision to recoil energy, beam energy and recoil angle

An ion strikes a free atom of equal mass at rest (for example Ge on Ge) in a single classical, nonrelativistic collision that transfers an energy Q to electronic excitation. The mass and momentum of any emitted electrons or photons are neglected. Conservation of energy and momentum then gives

Q = 2√(En·Ts) cos ph − 2·Ts,

where En is the kinetic energy of the incoming ion, Ts is the laboratory kinetic energy of the recoiling atom, and ph is the laboratory angle between the recoil and the beam, in radians. The theorems take this expression as given and compute its partial derivatives, each with the other two variables held fixed and with En, Ts and ph positive. The results are the coefficients in the first-order error formula

dQ = (Q/2 − Ts) dTs/Ts + (Q/2 + Ts) dEn/En − 2√(En·Ts) sin ph · dph.
-/

open Real

namespace SensitivityOfTheInelasticEnergyLoss

/-- At fixed beam energy and recoil angle, the recoil energy Ts times the derivative of the energy loss Q with respect to Ts equals Q/2 − Ts. -/
theorem energy_loss_sensitivity_to_recoil_energy (En Ts ph : ℝ) (hEn : 0 < En) (hTs : 0 < Ts) (hph : 0 < ph) :
    Ts * deriv (fun Ts ↦ 2 * √(En * Ts) * cos ph - 2 * Ts) Ts = (2 * √(En * Ts) * cos ph - 2 * Ts) / 2 - Ts := by
  have hder : HasDerivAt (fun Ts ↦ 2 * √(En * Ts) * cos ph - 2 * Ts) _ Ts :=
    (((((hasDerivAt_id' _).const_mul En).sqrt (by positivity)).const_mul 2).mul_const (cos ph)).fun_sub ((hasDerivAt_id' _).const_mul 2)
  rw [hder.deriv]
  grind

/-- At fixed recoil energy and recoil angle, the beam energy En times the derivative of the energy loss Q with respect to En equals Q/2 + Ts. -/
theorem energy_loss_sensitivity_to_beam_energy (En Ts ph : ℝ) (hEn : 0 < En) (hTs : 0 < Ts) (hph : 0 < ph) :
    En * deriv (fun En ↦ 2 * √(En * Ts) * cos ph - 2 * Ts) En = (2 * √(En * Ts) * cos ph - 2 * Ts) / 2 + Ts := by
  have hder : HasDerivAt (fun En ↦ 2 * √(En * Ts) * cos ph - 2 * Ts) _ En :=
    (((((hasDerivAt_id' _).mul_const Ts).sqrt (by positivity)).const_mul 2).mul_const (cos ph)).sub_const (2 * Ts)
  rw [hder.deriv]
  grind

/-- At fixed beam and recoil energies, the derivative of the energy loss Q with respect to the recoil angle ph equals −2√(En·Ts) sin ph. -/
theorem energy_loss_sensitivity_to_recoil_angle (En Ts ph : ℝ) (hEn : 0 < En) (hTs : 0 < Ts) (hph : 0 < ph) :
    deriv (fun ph ↦ 2 * √(En * Ts) * cos ph - 2 * Ts) ph = (-2) * √(En * Ts) * sin ph := by
  have hder : HasDerivAt (fun ph ↦ 2 * √(En * Ts) * cos ph - 2 * Ts) _ ph :=
    ((hasDerivAt_id' _).cos.const_mul (2 * √(En * Ts))).sub_const (2 * Ts)
  rw [hder.deriv]
  ring

end SensitivityOfTheInelasticEnergyLoss
